import Mathlib

/-!
# Electrical damping of a condenser microphone membrane

A condenser microphone membrane is biased at constant voltage through a resistance r. For the force, the plates are parallel: x is the displacement towards the backplate, g the gap at x = 0, p the permittivity times the plate area, cx the capacitance and q the charge.

For small motion about the operating point, cap is the capacitance there, n the bias voltage times the derivative of capacitance with respect to displacement, and tau = r·cap. The displacement is U sin(w t) at time t, and vs is the capacitor voltage minus the bias.

The mode has mass M, angular frequency w, mechanical damping coefficient d, and electrical damping coefficient ces and stiffness kes at w; ws2 is its squared undamped angular frequency at constant voltage. With white thermal noise from both baths, its stationary kinetic temperature is the mean of the bath temperatures weighted by d (mechanical) and cbw (resistor).
-/

open Real

namespace ElectricalDampingOfACondenserMicrophone

/-- For parallel plates, minus the derivative of the capacitor energy with respect to displacement at fixed charge equals half the squared voltage times the derivative of the capacitance. -/
theorem fixed_charge_force_eq_half_voltage_sq_mul_capacitance_deriv (g x q p cx : ℝ) (hg : 0 < g) (hx : 0 < x) (hq : 0 < q) (hp : 0 < p) (hne : g - x ≠ 0)
    (hne1 : 2 * (p / (g - x)) ≠ 0) (hne2 : cx ≠ 0) (ecx : cx = p / (g - x)) :
    -deriv (fun x ↦ q ^ 2 / (2 * (p / (g - x)))) x = (q / cx) ^ 2 * deriv (fun x ↦ p / (g - x)) x / 2 := by
  subst ecx
  have hder1 : HasDerivAt (fun x ↦ q ^ 2 / (2 * (p / (g - x)))) _ x :=
    (hasDerivAt_const _ (q ^ 2)).fun_div (((hasDerivAt_const _ p).fun_div ((hasDerivAt_id' _).const_sub g) hne).const_mul 2) hne1
  have hder2 : HasDerivAt (fun x ↦ p / (g - x)) _ x :=
    (hasDerivAt_const _ p).fun_div ((hasDerivAt_id' _).const_sub g) hne
  rw [hder1.deriv, hder2.deriv]
  ring

/-- For a sinusoidal displacement of the membrane, the stated voltage deviation vs satisfies the linear circuit equation without noise, v + tau · dv/dt = −n · r · du/dt, where u is the displacement. -/
theorem voltage_response_satisfies_circuit_equation (w t U n r cap tau vs : ℝ) (hw : 0 < w) (ht : 0 < t) (hU : 0 < U) (hn : 0 < n)
    (hr : 0 < r) (hcap : 0 < cap) (etau : tau = r * cap)
    (evs : vs = (-n) * r * U * w * (cos (w * t) + w * tau * sin (w * t)) / (1 + (w * tau) ^ 2)) :
    vs + tau * deriv (fun t ↦ (-n) * r * U * w * (cos (w * t) + w * (r * cap) * sin (w * t)) / (1 + (w * (r * cap)) ^ 2)) t = (-n) * r * deriv (fun t ↦ U * sin (w * t)) t := by
  subst evs etau
  have hder1 : HasDerivAt (fun t ↦ (-n) * r * U * w * (cos (w * t) + w * (r * cap) * sin (w * t)) / (1 + (w * (r * cap)) ^ 2)) _ t :=
    ((((hasDerivAt_id' _).const_mul w).cos.fun_add (((hasDerivAt_id' _).const_mul w).sin.const_mul (w * (r * cap)))).const_mul ((-n) * r * U * w)).div_const (1 + (w * (r * cap)) ^ 2)
  have hder2 : HasDerivAt (fun t ↦ U * sin (w * t)) _ t :=
    ((hasDerivAt_id' _).const_mul w).sin.const_mul U
  rw [hder1.deriv, hder2.deriv]
  field_simp
  ring

/-- At fixed angular frequency, the derivative of the electrical damping coefficient with respect to resistance is zero at r = 1/(w · cap). -/
theorem electrical_damping_stationary_at_matched_resistance (w n cap : ℝ) (hw : 0 < w) (hn : 0 < n) (hcap : 0 < cap) :
    deriv (fun r ↦ n ^ 2 * r / (1 + (w * (r * cap)) ^ 2)) (1 / (w * cap)) = 0 := by
  have hder : HasDerivAt (fun r ↦ n ^ 2 * r / (1 + (w * (r * cap)) ^ 2)) _ (1 / (w * cap)) :=
    ((hasDerivAt_id' _).const_mul (n ^ 2)).fun_div (((((hasDerivAt_id' _).mul_const cap).const_mul w).fun_pow 2).const_add 1) (by positivity)
  rw [hder.deriv]
  field_simp
  ring

/-- At the resistance 1/(w · cap), the electrical damping coefficient equals n²/(2 · w · cap). -/
theorem electrical_damping_at_matched_resistance (w n cap : ℝ) (hw : 0 < w) (hn : 0 < n) (hcap : 0 < cap) :
    n ^ 2 * (1 / (w * cap)) / (1 + (w * (1 / (w * cap) * cap)) ^ 2) = n ^ 2 / (2 * w * cap) := by
  field_simp
  ring

/-- The electrical damping coefficient at the mode frequency, divided by the resistor's weight in the kinetic temperature, equals 1 + tau · (d + ces)/(M · (1 + (w · tau)²)). -/
theorem ratio_of_electrical_damping_to_resistor_temperature_weight (w n r cap M d tau kes ws2 cbw ces : ℝ) (hw : 0 < w) (hn : 0 < n) (hr : 0 < r)
    (hcap : 0 < cap) (hM : 0 < M) (hd : 0 < d)
    (hne : 1 + d * tau / M + (ws2 + n ^ 2 / (M * cap)) * tau ^ 2 ≠ 0) (hne1 : cbw ≠ 0)
    (etau : tau = r * cap) (ekes : kes = n ^ 2 / cap * (w * tau) ^ 2 / (1 + (w * tau) ^ 2))
    (ews2 : ws2 = w ^ 2 - kes / M)
    (ecbw : cbw = n ^ 2 * r / (1 + d * tau / M + (ws2 + n ^ 2 / (M * cap)) * tau ^ 2))
    (eces : ces = n ^ 2 * r / (1 + (w * tau) ^ 2)) :
    ces / cbw = 1 + tau * (d + ces) / (M * (1 + (w * tau) ^ 2)) := by
  subst eces ecbw ews2 ekes etau
  field_simp
  ring

end ElectricalDampingOfACondenserMicrophone
